import Mathlib

/-!
# Gel point of a trifunctional sol with loops

An infinite sol consists of identical units with three reactive groups. A fraction p of the groups has reacted; a fraction w of these forms loops.

In the first model, w is fixed and each group independently is unreacted, looped, or, with probability q = p(1−w), extends to a new unit. A unit entered through an extending bond has two onward groups; z is the variable of the generating function for the number of new units they reach, and u the probability that the branch behind the bond is finite. Gelation begins when that number averages 1, at p = 1/(2(1−w)).

In the second model, a fraction s of units has an internal loop and one free group, the rest have three, and extending groups pair randomly. As fractions of all groups, loop groups are 2s/3 and, at the gel point, extending groups are (3−2s)²/(18(1−s)).
-/

open Real

namespace GelPointOfATrifunctionalSol

/-- The generating function (1 − p + pw + p(1 − w)z)² of the two onward groups has derivative 2p(1 − w) with respect to z at z = 1. This is the mean number of new units they reach. -/
theorem mean_number_of_new_units (p w : ℝ) (hp : 0 < p) (hw : 0 < w) :
    deriv (fun z ↦ (1 - p + p * w + p * (1 - w) * z) ^ 2) 1 = 2 * p * (1 - w) := by
  have hder : HasDerivAt (fun z ↦ (1 - p + p * w + p * (1 - w) * z) ^ 2) _ 1 :=
    (((hasDerivAt_id' _).const_mul (p * (1 - w))).const_add (1 - p + p * w)).fun_pow 2
  rw [hder.deriv]
  ring

/-- The difference of the two sides of the finite-branch equation u = (1 − q + qu)² factorises as (1 − u)(q²u − (1 − q)²). -/
theorem finite_branch_equation_factorises (q u : ℝ) (hq : 0 < q) (hu : 0 < u) :
    u - (1 - q + q * u) ^ 2 = (1 - u) * (q ^ 2 * u - (1 - q) ^ 2) := by
  ring

/-- For w ≠ 1, the formal gel point 1/(2(1 − w)) of the first model minus the loop-free value 1/2 equals w/(2(1 − w)). -/
theorem gel_point_delay_from_loops (w : ℝ) (hw : 0 < w) (hne : 2 * (1 - w) ≠ 0) :
    1 / (2 * (1 - w)) - 1 / 2 = w / (2 * (1 - w)) := by
  grind

/-- For s ≠ 1, the fraction (3 − 2s)²/(18(1 − s)) of extending groups at the gel point of the second model equals 1/2 − s(3 − 4s)/(18(1 − s)). -/
theorem extending_fraction_at_gel_point_with_internal_loops (s : ℝ) (hs : 0 < s) (hne : 18 * (1 - s) ≠ 0) :
    (3 - 2 * s) ^ 2 / (18 * (1 - s)) = 1 / 2 - s * (3 - 4 * s) / (18 * (1 - s)) := by
  grind

/-- For s ≠ 1, the fraction of extending groups at the gel point of the second model minus the fraction 2s/3 of loop groups equals (3 − 4s)²/(18(1 − s)). -/
theorem extending_minus_loop_fraction_at_gel_point (s : ℝ) (hs : 0 < s) (hne : 18 * (1 - s) ≠ 0) :
    (3 - 2 * s) ^ 2 / (18 * (1 - s)) - 2 * s / 3 = (3 - 4 * s) ^ 2 / (18 * (1 - s)) := by
  grind

end GelPointOfATrifunctionalSol
